import Mathlib

/-!
# Photoacid conversion in an absorbing resist film: dependence on dose, depth and PAG cross-section

A resist containing photoacid generator (PAG) is exposed at normal incidence, without scattering or reflection from below. Photoproducts absorb like the PAG, so the absorption coefficient a = aₚ + σN₀ stays constant (aₚ: polymer contribution; σ: PAG cross-section; N₀: initial PAG number density). The dose at depth z is E = E₀exp(−az), with E₀ the dose just inside the surface. The unconverted PAG fraction obeys dm/dE = −Cm, where C = φσλ/(hc) (φ: quantum yield; λ: wavelength; hc/λ: photon energy). The local conversion is η = 1 − exp(−u), with exposure u = CE.

In the theorems, Cs is C, Es is the local dose E, xs is the reduced dose CE₀, s is the optical depth az, and fs = σN₀/a is the PAG's share of the absorption; all are positive. The factor ks multiplies σ, turning xs into ks·xs and s into s(1 + fs(ks − 1)).
-/

open Real

namespace PhotoacidConversionInAnAbsorbingResist

/-- The unconverted PAG fraction m = exp(−Cs·Es) satisfies the first-order rate equation in the dose, dm/dEs = −Cs·m. -/
theorem unconverted_fraction_solves_rate_equation (Cs Es : ℝ) (hCs : 0 < Cs) (hEs : 0 < Es) :
    deriv (fun Es ↦ exp ((-Cs) * Es)) Es = (-Cs) * exp ((-Cs) * Es) := by
  have hder : HasDerivAt (fun Es ↦ exp ((-Cs) * Es)) _ Es :=
    ((hasDerivAt_id' _).const_mul (-Cs)).exp
  rw [hder.deriv]
  ring

/-- For the local conversion η = 1 − exp(−xs·exp(−s)), the reduced dose times the derivative with respect to the reduced dose equals minus the derivative with respect to the optical depth: xs·∂η/∂xs = −∂η/∂s. -/
theorem conversion_log_dose_derivative_eq_neg_depth_derivative (xs s : ℝ) (hxs : 0 < xs) (hs : 0 < s) :
    xs * deriv (fun xs ↦ 1 - exp ((-xs) * exp (-s))) xs = -deriv (fun s ↦ 1 - exp ((-xs) * exp (-s))) s := by
  have hder1 : HasDerivAt (fun xs ↦ 1 - exp ((-xs) * exp (-s))) _ xs :=
    ((hasDerivAt_id' _).fun_neg.mul_const (exp (-s))).exp.const_sub 1
  have hder2 : HasDerivAt (fun s ↦ 1 - exp ((-xs) * exp (-s))) _ s :=
    ((hasDerivAt_id' _).fun_neg.exp.const_mul (-xs)).exp.const_sub 1
  rw [hder1.deriv, hder2.deriv]
  ring

/-- When the PAG cross-section is multiplied by ks, the logarithm of the local exposure, ln u = ln(ks·xs) − s(1 + fs(ks − 1)), has the derivative 1 − fs·s with respect to ks at ks = 1. Here fs·s equals σN₀z. -/
theorem log_exposure_sensitivity_to_cross_section (xs s fs : ℝ) (hxs : 0 < xs) (hs : 0 < s) (hfs : 0 < fs) :
    deriv (fun ks ↦ log (ks * xs) - s * (1 + fs * (ks - 1))) 1 = 1 - fs * s := by
  have hder : HasDerivAt (fun ks ↦ log (ks * xs) - s * (1 + fs * (ks - 1))) _ 1 :=
    (((hasDerivAt_id' _).mul_const xs).log (by positivity)).fun_sub (((((hasDerivAt_id' _).sub_const 1).const_mul fs).const_add 1).const_mul s)
  rw [hder.deriv]
  field_simp

end PhotoacidConversionInAnAbsorbingResist
